import Mathlib

/-!
# Band mass and coupling of a Fröhlich polaron from its effective mass and quasiparticle weight

One electron in a parabolic band of mass m couples at zero temperature to dispersionless optical phonons of energy ħΩ, with Fröhlich constant α. The one-phonon self-energy gives, at the band bottom, the quasiparticle weight Z = 1/(1 + g/2) and the mass ratio m/m* = (1 + g/3)/(1 + g/2). Here m* is the effective mass and g = α/(1 − E/ħΩ)^(3/2), with E the pole energy. To first order in α, Z = 1 − α/2.

In the theorems, ms is the measured effective mass m* and Zs is the measured weight Z. The inferred parameters are α = 2(1 − Zs) and m = ms(2 + Zs)/3. The dielectric factor η = 1/ε∞ − 1/εs (high-frequency and static dielectric constants) is inferred as α/√m times a constant. All derivatives are with respect to Zs at fixed ms.
-/

open Real

namespace BandMassAndCouplingOfA

/-- For every g > 0, the mass ratio m/m* = (1 + g/3)/(1 + g/2) equals (2 + Z)/3, where Z = 1/(1 + g/2) is the quasiparticle weight. -/
theorem mass_ratio_eq_two_add_weight_div_three (g : ℝ) (hg : 0 < g) :
    (1 + g / 3) / (1 + g / 2) = (2 + 1 / (1 + g / 2)) / 3 := by
  field_simp
  ring

/-- At fixed effective mass, the logarithmic derivative of the inferred band mass m = m*(2 + Z)/3 with respect to the weight Z is 1/(2 + Z). -/
theorem log_deriv_band_mass_wrt_weight (ms Zs : ℝ) (hms : 0 < ms) (hZs : 0 < Zs) :
    deriv (fun Zs ↦ log (ms * (2 + Zs) / 3)) Zs = 1 / (2 + Zs) := by
  have hder : HasDerivAt (fun Zs ↦ log (ms * (2 + Zs) / 3)) _ Zs :=
    ((((hasDerivAt_id' _).const_add 2).const_mul ms).div_const 3).log (by positivity)
  rw [hder.deriv]
  field_simp

/-- At fixed effective mass and for Z ≠ 1, the logarithmic derivative of α/√m, which is proportional to the inferred η, with respect to the weight Z is −[1/(1 − Z) + 1/(2(2 + Z))]. -/
theorem log_deriv_dielectric_factor_wrt_weight (ms Zs : ℝ) (hms : 0 < ms) (hZs : 0 < Zs) (hne : 1 - Zs ≠ 0) :
    deriv (fun Zs ↦ log (2 * (1 - Zs) / √(ms * (2 + Zs) / 3))) Zs = -(1 / (1 - Zs) + 1 / (2 * (2 + Zs))) := by
  have hder : HasDerivAt (fun Zs ↦ log (2 * (1 - Zs) / √(ms * (2 + Zs) / 3))) _ Zs :=
    ((((hasDerivAt_id' _).const_sub 1).const_mul 2).fun_div (((((hasDerivAt_id' _).const_add 2).const_mul ms).div_const 3).sqrt (by positivity)) (by positivity)).log (by positivity)
  rw [hder.deriv]
  field_simp
  rw [Real.sq_sqrt (by positivity)]
  ring

/-- At fixed effective mass, the derivatives of the inferred coupling α and band mass m with respect to the weight Z have the product −2m/(2 + Z). -/
theorem product_of_coupling_and_band_mass_derivs_wrt_weight (ms Zs : ℝ) (hms : 0 < ms) (hZs : 0 < Zs) :
    deriv (fun Zs ↦ 2 * (1 - Zs)) Zs * deriv (fun Zs ↦ ms * (2 + Zs) / 3) Zs = (-2) * (ms * (2 + Zs) / 3) / (2 + Zs) := by
  have hder1 : HasDerivAt (fun Zs ↦ 2 * (1 - Zs)) _ Zs :=
    ((hasDerivAt_id' _).const_sub 1).const_mul 2
  have hder2 : HasDerivAt (fun Zs ↦ ms * (2 + Zs) / 3) _ Zs :=
    (((hasDerivAt_id' _).const_add 2).const_mul ms).div_const 3
  rw [hder1.deriv, hder2.deriv]
  field_simp

end BandMassAndCouplingOfA
